import Mathlib

/-!
# Drift, diffusion and quasi-Fermi level in a MOSFET channel

An n-channel MOSFET carries a steady electron current from source to drain. The inversion charge per area is linear in the surface potential, and the electrons are non-degenerate and obey the Einstein relation. The scaled charge q is minus the inversion charge per area, divided by 2·ns·cs·ps, where ns is the slope factor, cs the gate capacitance per area and ps the thermal voltage. The surface potential is P0 − 2·ps·q, so P0 is its value at zero inversion charge.

A link is a piece of channel with scaled charges ql at its left (source-side) end and qr at its right end. One site lies at the fraction a of the channel length from the source; A and B are the values of q² + q at source and drain. In the last theorem, w is the local scaled charge, and −2w and −2w − log w are the surface potential and the channel voltage (electron quasi-Fermi potential) in units of the thermal voltage, up to constants.
-/

open Real

namespace DriftDiffusionAndQuasiFermiLevel

/-- For a link, the drift term with the arithmetic mean of the end charges and the diffusion term add up to 2·ns·cs·ps² times the drop of q² + q from the left end to the right end. -/
theorem link_drift_add_diffusion_eq (ql qr cs ns ps P0 : ℝ) (hql : 0 < ql) (hqr : 0 < qr) (hcs : 0 < cs) (hns : 0 < ns)
    (hps : 0 < ps) (hP0 : 0 < P0) :
    ns * cs * ps * (ql + qr) * (P0 - 2 * ps * qr - (P0 - 2 * ps * ql)) + ps * (2 * ns * cs * ps * ql - 2 * ns * cs * ps * qr) = 2 * ns * cs * ps ^ 2 * (ql ^ 2 + ql - (qr ^ 2 + qr)) := by
  ring

/-- If q² + q at the site has the linearly interpolated value (1 − a)·A + a·B, its drop divided by the link's fraction of the channel length is the same for the links on both sides. -/
theorem interpolated_site_value_balances_links (a A B : ℝ) (ha : 0 < a) (hA : 0 < A) (hB : 0 < B) (hne : 1 - a ≠ 0) :
    (A - ((1 - a) * A + a * B)) / a = ((1 - a) * A + a * B - B) / (1 - a) := by
  field_simp
  ring

/-- At scaled charge w, the derivative of the surface potential with respect to w, divided by that of the channel voltage, is 2w/(1 + 2w). -/
theorem surface_potential_to_channel_voltage_slope_ratio (w : ℝ) (hw : 0 < w) (hne : deriv (fun w ↦ (-2) * w - log w) w ≠ 0) :
    deriv (fun w ↦ (-2) * w) w / deriv (fun w ↦ (-2) * w - log w) w = 2 * w / (1 + 2 * w) := by
  have hder1 : HasDerivAt (fun w ↦ (-2) * w) _ w :=
    (hasDerivAt_id' _).const_mul (-2)
  have hder2 : HasDerivAt (fun w ↦ (-2) * w - log w) _ w :=
    ((hasDerivAt_id' _).const_mul (-2)).fun_sub ((hasDerivAt_id' _).log (by positivity))
  rw [hder1.deriv, hder2.deriv]
  grind

end DriftDiffusionAndQuasiFermiLevel
